import Mathlib

/-!
# Elastic anomalies from linear-quadratic and bilinear strain coupling in Landau theory

A homogeneous crystal, without fluctuations, has order parameter h, volume strain ev and shear strain uv. Under pressure pv and shear stress tv, equilibrium minimises

gfull = Av·h²/2 + bv·h⁴/4 + cv·h⁶/6 + Kv·ev²/2 + Gv·uv²/2 + lv·ev·h² + mv·uv·h + pv·ev − tv·uv.

Kv, Gv are the bare bulk and shear moduli; lv, mv the linear-quadratic and bilinear couplings. Eliminating the strains (equilibrium values esol, usol) leaves gred, containing rsv·h²/2 and bsv·h⁴/4; nv=−bsv. For a continuous pressure-driven transition with cv=0, pcv is the transition pressure and pcv+dv its value without bilinear coupling.

In a tetragonal crystal, y1, y2 are the normal strains along the equivalent edges and y3 along the fourfold axis, with ev=y1+y2+y3 and uv=y1−y2. The elastic constants C₁₁, C₁₂, C₁₃, C₃₃ are q11, q12, q13, q33, and Mv=(q11+q12)/2.
-/

open Real

namespace ElasticAnomaliesFromLinearQuadraticAnd

/-- The potential equals Kv·(ev − esol)²/2 + Gv·(uv − usol)²/2 plus the strain-free potential gred, where esol = −(pv + lv·h²)/Kv and usol = (tv − mv·h)/Gv. The renormalised coefficients in gred are rsv = Av − mv²/Gv − 2·lv·pv/Kv and bsv = bv − 2·lv²/Kv. -/
theorem potential_eq_strain_squares_add_reduced_potential (h ev uv Av bv cv Kv Gv lv mv pv tv esol gfull bsv rsv gred usol : ℝ) (hh : 0 < h)
    (hev : 0 < ev) (huv : 0 < uv) (hAv : 0 < Av) (hbv : 0 < bv) (hcv : 0 < cv) (hKv : 0 < Kv)
    (hGv : 0 < Gv) (hlv : 0 < lv) (hmv : 0 < mv) (hpv : 0 < pv) (htv : 0 < tv)
    (eesol : esol = (-(pv + lv * h ^ 2)) / Kv)
    (egfull : gfull = Av * h ^ 2 / 2 + bv * h ^ 4 / 4 + cv * h ^ 6 / 6 + Kv * ev ^ 2 / 2 + Gv * uv ^ 2 / 2 + lv * ev * h ^ 2 + mv * uv * h + pv * ev - tv * uv)
    (ebsv : bsv = bv - 2 * lv ^ 2 / Kv) (ersv : rsv = Av - mv ^ 2 / Gv - 2 * lv * pv / Kv)
    (egred : gred = (-pv ^ 2) / (2 * Kv) - tv ^ 2 / (2 * Gv) + rsv * h ^ 2 / 2 + bsv * h ^ 4 / 4 + cv * h ^ 6 / 6 + mv * tv * h / Gv)
    (eusol : usol = (tv - mv * h) / Gv) :
    gfull = Kv * (ev - esol) ^ 2 / 2 + Gv * (uv - usol) ^ 2 / 2 + gred := by
  subst eusol egred ersv ebsv egfull eesol
  field_simp
  ring

/-- At zero shear stress, with quadratic term rv·h²/2 and negative quartic term −nv·h⁴/4, the order-parameter part of the reduced potential equals h²/2 times the sum of rv − 3·nv²/(16·cv) and the square term (cv/3)·(h² − 3·nv/(4·cv))². -/
theorem reduced_potential_completed_square_for_negative_quartic (h cv nv rv : ℝ) (hh : 0 < h) (hcv : 0 < cv) (hnv : 0 < nv) (hrv : 0 < rv) :
    rv * h ^ 2 / 2 - nv * h ^ 4 / 4 + cv * h ^ 6 / 6 = h ^ 2 / 2 * (rv - 3 * nv ^ 2 / (16 * cv) + cv / 3 * (h ^ 2 - 3 * nv / (4 * cv)) ^ 2) := by
  field_simp
  ring

/-- For the volume strain −(pv + lv·h²)/Kv with h² = −rsv/bsv, the ordered-phase value at cv = 0 and zero shear stress, the bulk modulus −1/(d ev/d pv) equals Kv − 2·lv²/bv. -/
theorem ordered_phase_bulk_modulus (Av bv Kv Gv lv mv pv : ℝ) (hAv : 0 < Av) (hbv : 0 < bv) (hKv : 0 < Kv) (hGv : 0 < Gv)
    (hlv : 0 < lv) (hmv : 0 < mv) (hpv : 0 < pv)
    (hne : deriv (fun pv ↦ (-(pv - lv * (Av - mv ^ 2 / Gv - 2 * lv * pv / Kv) / (bv - 2 * lv ^ 2 / Kv))) / Kv) pv ≠ 0)
    (hne1 : bv - 2 * lv ^ 2 / Kv ≠ 0) :
    (-1) / deriv (fun pv ↦ (-(pv - lv * (Av - mv ^ 2 / Gv - 2 * lv * pv / Kv) / (bv - 2 * lv ^ 2 / Kv))) / Kv) pv = Kv - 2 * lv ^ 2 / bv := by
  have hder : HasDerivAt (fun pv ↦ (-(pv - lv * (Av - mv ^ 2 / Gv - 2 * lv * pv / Kv) / (bv - 2 * lv ^ 2 / Kv))) / Kv) _ pv :=
    ((hasDerivAt_id' _).fun_sub ((((((hasDerivAt_id' _).const_mul (2 * lv)).div_const Kv).const_sub (Av - mv ^ 2 / Gv)).const_mul lv).div_const (bv - 2 * lv ^ 2 / Kv))).fun_neg.div_const Kv
  rw [hder.deriv]
  grind

/-- The reduced bulk modulus Kv − 2·lv²/bv equals the bare modulus times the ratio bsv/bv of the renormalised to the bare quartic coefficient. -/
theorem reduced_bulk_modulus_eq_bare_times_quartic_ratio (bv Kv lv bsv : ℝ) (hbv : 0 < bv) (hKv : 0 < Kv) (hlv : 0 < lv)
    (ebsv : bsv = bv - 2 * lv ^ 2 / Kv) :
    Kv - 2 * lv ^ 2 / bv = Kv * bsv / bv := by
  subst ebsv
  field_simp

/-- The symmetric-phase expression for the shear modulus, Gv·(pcv − pv)/(pcv + dv − pv), has pressure derivative −Gv/dv at the transition pressure pcv. -/
theorem shear_modulus_slope_at_transition_symmetric_phase (Gv pcv dv : ℝ) (hGv : 0 < Gv) (hpcv : 0 < pcv) (hdv : 0 < dv) (hne : pcv + dv - pcv ≠ 0) :
    deriv (fun pv ↦ Gv * (pcv - pv) / (pcv + dv - pv)) pcv = (-Gv) / dv := by
  have hder : HasDerivAt (fun pv ↦ Gv * (pcv - pv) / (pcv + dv - pv)) _ pcv :=
    (((hasDerivAt_id' _).const_sub pcv).const_mul Gv).fun_div ((hasDerivAt_id' _).const_sub (pcv + dv)) (by positivity)
  rw [hder.deriv]
  field_simp
  ring

/-- The ordered-phase expression for the shear modulus, 2·Gv·(pv − pcv)/(2·(pv − pcv) + dv), has pressure derivative 2·Gv/dv at the transition pressure pcv. -/
theorem shear_modulus_slope_at_transition_ordered_phase (Gv pcv dv : ℝ) (hGv : 0 < Gv) (hpcv : 0 < pcv) (hdv : 0 < dv)
    (hne : 2 * (pcv - pcv) + dv ≠ 0) :
    deriv (fun pv ↦ Gv * 2 * (pv - pcv) / (2 * (pv - pcv) + dv)) pcv = 2 * Gv / dv := by
  have hder : HasDerivAt (fun pv ↦ Gv * 2 * (pv - pcv) / (2 * (pv - pcv) + dv)) _ pcv :=
    (((hasDerivAt_id' _).sub_const pcv).const_mul (Gv * 2)).fun_div ((((hasDerivAt_id' _).sub_const pcv).const_mul 2).add_const dv) (by positivity)
  rw [hder.deriv]
  field_simp
  ring

/-- The tetragonal elastic energy of the normal strains splits into a part that depends only on y1 + y2 and y3 and the shear term (q11 − q12)·(y1 − y2)²/4. -/
theorem tetragonal_elastic_energy_splits_off_shear (y1 y2 y3 q11 q12 q13 q33 Mv : ℝ) (hy1 : 0 < y1) (hy2 : 0 < y2) (hy3 : 0 < y3)
    (hq11 : 0 < q11) (hq12 : 0 < q12) (hq13 : 0 < q13) (hq33 : 0 < q33)
    (eMv : Mv = (q11 + q12) / 2) :
    q11 * (y1 ^ 2 + y2 ^ 2) / 2 + q12 * y1 * y2 + q13 * (y1 + y2) * y3 + q33 * y3 ^ 2 / 2 = Mv * (y1 + y2) ^ 2 / 2 + q13 * (y1 + y2) * y3 + q33 * y3 ^ 2 / 2 + (q11 - q12) * (y1 - y2) ^ 2 / 4 := by
  subst eMv
  ring

/-- With y3 = (Mv − q13)·ev/(Mv + q33 − 2·q13) and y1 + y2 = ev − y3, the non-shear part of the tetragonal elastic energy equals ev²/2 times the modulus (Mv·q33 − q13²)/(Mv + q33 − 2·q13). -/
theorem tetragonal_nonshear_energy_in_terms_of_volume_strain (ev q11 q12 q13 q33 Mv : ℝ) (hev : 0 < ev) (hq11 : 0 < q11) (hq12 : 0 < q12)
    (hq13 : 0 < q13) (hq33 : 0 < q33) (hne : Mv + q33 - 2 * q13 ≠ 0)
    (eMv : Mv = (q11 + q12) / 2) :
    (q11 + q12) / 2 * (ev - (Mv - q13) * ev / (Mv + q33 - 2 * q13)) ^ 2 / 2 + q13 * (ev - (Mv - q13) * ev / (Mv + q33 - 2 * q13)) * ((Mv - q13) * ev / (Mv + q33 - 2 * q13)) + q33 * ((Mv - q13) * ev / (Mv + q33 - 2 * q13)) ^ 2 / 2 = (Mv * q33 - q13 ^ 2) / (Mv + q33 - 2 * q13) * ev ^ 2 / 2 := by
  subst eMv
  grind

end ElasticAnomaliesFromLinearQuadraticAnd
